import Mathlib

/-!
# Reflection and thickness of a transparent film at a full period

A homogeneous, isotropic, nonmagnetic transparent film with flat interfaces lies on a semi-infinite substrate, in an ambient of index 1. Light of vacuum wavelength λ arrives at an angle of incidence φ.

For one polarisation, ar is the amplitude reflection coefficient of the ambient–film interface and br that of the film–substrate interface, both for light coming from the ambient side. Xr is the factor that one round trip in the film puts on the amplitude, treated here as a real variable. The film on its substrate then reflects the amplitude (ar + br·Xr)/(1 + ar·br·Xr). A full period means Xr = 1.

The film has the refractive index n, and s2 is sin²φ. The film thickness at m full periods, divided by mλ, is dcurve = 1/(2√(n² − s2)), with m a positive integer.
-/

open Real

namespace ReflectionAndThicknessOfATransparent

/-- For positive ar and br, the derivative of the film's reflection coefficient with respect to the round-trip factor Xr, divided by the coefficient itself, equals br(1 − ar²)/((ar + br)(1 + ar·br)) at Xr = 1. -/
theorem log_derivative_of_film_reflection_at_full_period (ar br : ℝ) (har : 0 < ar) (hbr : 0 < br) :
    deriv (fun Xr ↦ (ar + br * Xr) / (1 + ar * br * Xr)) 1 / ((ar + br * 1) / (1 + ar * br * 1)) = br * (1 - ar ^ 2) / ((ar + br) * (1 + ar * br)) := by
  have hder : HasDerivAt (fun Xr ↦ (ar + br * Xr) / (1 + ar * br * Xr)) _ 1 :=
    (((hasDerivAt_id' _).const_mul br).const_add ar).fun_div (((hasDerivAt_id' _).const_mul (ar * br)).const_add 1) (by positivity)
  rw [hder.deriv]
  field_simp
  ring

/-- At fixed angle of incidence, the derivative of the scaled full-period thickness dcurve with respect to the film index n is −n·dcurve/(n² − s2). -/
theorem index_derivative_of_full_period_thickness (n s2 dcurve : ℝ) (hn : 0 < n) (hs2 : 0 < s2) (hne : 2 * √(n ^ 2 - s2) ≠ 0)
    (hne1 : n ^ 2 - s2 ≠ 0) (edcurve : dcurve = 1 / (2 * √(n ^ 2 - s2))) :
    deriv (fun n ↦ 1 / (2 * √(n ^ 2 - s2))) n = (-n) * dcurve / (n ^ 2 - s2) := by
  subst edcurve
  have hder : HasDerivAt (fun n ↦ 1 / (2 * √(n ^ 2 - s2))) _ n :=
    (hasDerivAt_const _ 1).fun_div (((((hasDerivAt_id' _).fun_pow 2).sub_const s2).sqrt hne1).const_mul 2) hne
  rw [hder.deriv]
  grind

end ReflectionAndThicknessOfATransparent
